import Mathlib

/-!
# Response of the Ge-rich core radius in a freezing GeSbTe dome

In a model of Ge-rich GeSbTe, a molten hemisphere of radius a and initial Ge atom fraction b freezes inwards with a concentric front. The base passes no Ge, the melt is well mixed, solid and melt have equal atom density, and nothing diffuses in the solid. The solid forms with q times the melt's Ge fraction, where q is a constant partition coefficient, 0 < q < 1. At front radius r the melt then has Ge fraction b·(a/r)^(3(1−q)), the Scheil law for a dome. When this reaches the threshold y, with b < y < 1, the remaining melt solidifies as the core. The natural logarithm of the core radius is therefore log a − log(y/b)/(3(1−q)). The theorems take this expression as given and differentiate it with respect to b, y or q, holding the other variables fixed.
-/

open Real

namespace ResponseOfTheGeRichCore

/-- The initial Ge fraction b times the derivative of the logarithm of the core radius with respect to b equals 1/(3(1−q)). -/
theorem log_core_radius_sensitivity_to_initial_content (y a b q : ℝ) (hy : 0 < y) (ha : 0 < a) (hb : 0 < b) (hq : 0 < q) (hne : 3 * (1 - q) ≠ 0) :
    b * deriv (fun b ↦ log a - log (y / b) / (3 * (1 - q))) b = 1 / (3 * (1 - q)) := by
  have hder : HasDerivAt (fun b ↦ log a - log (y / b) / (3 * (1 - q))) _ b :=
    ((((hasDerivAt_const _ y).fun_div (hasDerivAt_id' _) (by positivity)).log (by positivity)).div_const (3 * (1 - q))).const_sub (log a)
  rw [hder.deriv]
  field_simp
  ring

/-- The threshold Ge fraction y times the derivative of the logarithm of the core radius with respect to y equals −1/(3(1−q)). -/
theorem log_core_radius_sensitivity_to_threshold (y a b q : ℝ) (hy : 0 < y) (ha : 0 < a) (hb : 0 < b) (hq : 0 < q) (hne : 3 * (1 - q) ≠ 0) :
    y * deriv (fun y ↦ log a - log (y / b) / (3 * (1 - q))) y = (-1) / (3 * (1 - q)) := by
  have hder : HasDerivAt (fun y ↦ log a - log (y / b) / (3 * (1 - q))) _ y :=
    ((((hasDerivAt_id' _).div_const b).log (by positivity)).div_const (3 * (1 - q))).const_sub (log a)
  rw [hder.deriv]
  field_simp

/-- The derivative of the logarithm of the core radius with respect to the partition coefficient q equals −log(y/b)/(3(1−q)²). -/
theorem log_core_radius_deriv_partition_coefficient (y a b q : ℝ) (hy : 0 < y) (ha : 0 < a) (hb : 0 < b) (hq : 0 < q) (hne : 3 * (1 - q) ≠ 0)
    (hne1 : 3 * (1 - q) ^ 2 ≠ 0) :
    deriv (fun q ↦ log a - log (y / b) / (3 * (1 - q))) q = (-log (y / b)) / (3 * (1 - q) ^ 2) := by
  have hder : HasDerivAt (fun q ↦ log a - log (y / b) / (3 * (1 - q))) _ q :=
    ((hasDerivAt_const _ (log (y / b))).fun_div (((hasDerivAt_id' _).const_sub 1).const_mul 3) hne).const_sub (log a)
  rw [hder.deriv]
  field_simp
  ring

end ResponseOfTheGeRichCore
